import Mathlib

/-!
# Residual chloride from reversible hydrolysis in atomic layer deposition

In atomic layer deposition, independent sites react with ideal gases: M–Cl + H₂O ⇌ M–OH + HCl. Ks is the equilibrium constant, pws the water pressure, rs the HCl/water pressure ratio, kfs and kfs/Ks the forward and reverse rate coefficients. The chloride fraction is th: th0 initially, teqS at equilibrium, solS after water exposure Ex (time-integrated pws). teqT is its equilibrium value at temperature Ts (k_B=1), with standard reaction enthalpy dHs and entropy dSs.

A closed volume starts with ws water molecules per site and no HCl. ts is time multiplied by kfs/Ks and the pressure of one molecule per site; fS = d(th)/d(ts), bS = 1+th0+Ks(ws−th0), dd = √(bS²−4(1−Ks)th0). uS, initially z, is th minus its final value.

GS counts metal atoms per site added by an MCl₄ pulse, which converts each OH into bridging oxygen and HCl, buries leftover chloride and renews all sites.
-/

open Real

namespace ResidualChlorideFromReversibleHydrolysisIn

/-- The two expressions 1/(1 + Ks/rs) and rs/(rs + Ks) for the equilibrium chloride fraction are equal. -/
theorem equilibrium_chloride_fraction_two_forms (Ks rs teqS : ℝ) (hKs : 0 < Ks) (hrs : 0 < rs) (eteqS : teqS = rs / (rs + Ks)) :
    1 / (1 + Ks / rs) = teqS := by
  subst eteqS
  field_simp

/-- At the equilibrium fraction rs/(rs + Ks), the ratio of Cl sites to OH sites equals the gas ratio divided by the equilibrium constant. -/
theorem equilibrium_fraction_obeys_mass_action (Ks rs teqS : ℝ) (hKs : 0 < Ks) (hrs : 0 < rs) (hne : 1 - teqS ≠ 0)
    (eteqS : teqS = rs / (rs + Ks)) :
    teqS / (1 - teqS) = rs / Ks := by
  subst eteqS
  grind

/-- At fixed Ks, the derivative of the equilibrium chloride fraction with respect to the gas ratio, multiplied by that ratio, is teqS(1 − teqS). -/
theorem equilibrium_fraction_derivative_in_log_gas_ratio (Ks rs teqS : ℝ) (hKs : 0 < Ks) (hrs : 0 < rs) (eteqS : teqS = rs / (rs + Ks)) :
    rs * deriv (fun rs ↦ rs / (rs + Ks)) rs = teqS * (1 - teqS) := by
  subst eteqS
  have hder : HasDerivAt (fun rs ↦ rs / (rs + Ks)) _ rs :=
    (hasDerivAt_id' _).fun_div ((hasDerivAt_id' _).add_const Ks) (by positivity)
  rw [hder.deriv]
  field_simp

/-- Let the equilibrium constant be exp(−(dHs − Ts·dSs)/Ts), with constant positive dHs and dSs. At fixed gas ratio, the temperature derivative of the equilibrium chloride fraction is −teqT(1 − teqT)·dHs/Ts². -/
theorem equilibrium_fraction_derivative_in_temperature (rs Ts dHs dSs teqT : ℝ) (hrs : 0 < rs) (hTs : 0 < Ts) (hdHs : 0 < dHs) (hdSs : 0 < dSs)
    (eteqT : teqT = rs / (rs + exp ((-(dHs - Ts * dSs)) / Ts))) :
    deriv (fun Ts ↦ rs / (rs + exp ((-(dHs - Ts * dSs)) / Ts))) Ts = (-teqT) * (1 - teqT) * dHs / Ts ^ 2 := by
  subst eteqT
  have hder : HasDerivAt (fun Ts ↦ rs / (rs + exp ((-(dHs - Ts * dSs)) / Ts))) _ Ts :=
    (hasDerivAt_const _ rs).fun_div (((((hasDerivAt_id' _).mul_const dSs).const_sub dHs).fun_neg.fun_div (hasDerivAt_id' _) (by positivity)).exp.const_add rs) (by positivity)
  rw [hder.deriv]
  field_simp
  ring

/-- The rate of chlorination minus the rate of hydrolysis, per site, equals −kfs·pws/(1 − teqS) times the deviation th − teqS from equilibrium. -/
theorem net_rate_proportional_to_distance_from_equilibrium (th Ks rs kfs pws teqS : ℝ) (hth : 0 < th) (hKs : 0 < Ks) (hrs : 0 < rs) (hkfs : 0 < kfs)
    (hpws : 0 < pws) (hne : 1 - teqS ≠ 0) (eteqS : teqS = rs / (rs + Ks)) :
    (-kfs) * pws * th + kfs / Ks * rs * pws * (1 - th) = (-kfs) * pws / (1 - teqS) * (th - teqS) := by
  subst eteqS
  grind

/-- At constant gas ratio, the fraction solS = teqS + (th0 − teqS)·exp(−kfs·Ex/(1 − teqS)) satisfies the rate equation in the exposure: its derivative with respect to Ex is −kfs·solS + (kfs/Ks)·rs·(1 − solS). -/
theorem exponential_relaxation_solves_rate_equation (th0 Ks rs kfs Ex teqS solS : ℝ) (hth0 : 0 < th0) (hKs : 0 < Ks) (hrs : 0 < rs)
    (hkfs : 0 < kfs) (hEx : 0 < Ex) (hne : 1 - teqS ≠ 0) (hne1 : 1 - rs / (rs + Ks) ≠ 0)
    (eteqS : teqS = rs / (rs + Ks))
    (esolS : solS = teqS + (th0 - teqS) * exp ((-kfs) * Ex / (1 - teqS))) :
    deriv (fun Ex ↦ rs / (rs + Ks) + (th0 - rs / (rs + Ks)) * exp ((-kfs) * Ex / (1 - rs / (rs + Ks)))) Ex = (-kfs) * solS + kfs / Ks * rs * (1 - solS) := by
  subst esolS eteqS
  have hder : HasDerivAt (fun Ex ↦ rs / (rs + Ks) + (th0 - rs / (rs + Ks)) * exp ((-kfs) * Ex / (1 - rs / (rs + Ks)))) _ Ex :=
    ((((hasDerivAt_id' _).const_mul (-kfs)).div_const (1 - rs / (rs + Ks))).exp.const_mul (th0 - rs / (rs + Ks))).const_add (rs / (rs + Ks))
  rw [hder.deriv]
  grind

/-- At zero exposure, the exponential expression for the chloride fraction at constant gas ratio equals th0. -/
theorem exponential_relaxation_starts_at_initial_fraction (th0 Ks rs kfs : ℝ) (hth0 : 0 < th0) (hKs : 0 < Ks) (hrs : 0 < rs) (hkfs : 0 < kfs)
    (hne : 1 - rs / (rs + Ks) ≠ 0) :
    rs / (rs + Ks) + (th0 - rs / (rs + Ks)) * exp ((-kfs) * 0 / (1 - rs / (rs + Ks))) = th0 := by
  norm_num

/-- In the closed volume, the scaled net rate, chlorination (th0 − th)(1 − th) minus hydrolysis Ks·th·(ws − th0 + th), equals (1 − Ks)·th² − bS·th + th0. -/
theorem closed_volume_rate_as_polynomial (th th0 Ks ws bS fS : ℝ) (hth : 0 < th) (hth0 : 0 < th0) (hKs : 0 < Ks) (hws : 0 < ws)
    (ebS : bS = 1 + th0 + Ks * (ws - th0))
    (efS : fS = (th0 - th) * (1 - th) - Ks * th * (ws - th0 + th)) :
    fS = (1 - Ks) * th ^ 2 - bS * th + th0 := by
  subst efS ebS
  ring

/-- Where its denominator is nonzero, the excess chloride fraction uS = z·dd·exp(−dd·ts)/(dd − (1 − Ks)·z·(1 − exp(−dd·ts))) satisfies the closed-volume rate equation d(uS)/d(ts) = −dd·uS + (1 − Ks)·uS². -/
theorem closed_volume_excess_solves_riccati_equation (z Ks ts dd uS : ℝ) (hz : 0 < z) (hKs : 0 < Ks) (hts : 0 < ts) (hdd : 0 < dd)
    (hne : dd - (1 - Ks) * z * (1 - exp ((-dd) * ts)) ≠ 0)
    (euS : uS = z * dd * exp ((-dd) * ts) / (dd - (1 - Ks) * z * (1 - exp ((-dd) * ts)))) :
    deriv (fun ts ↦ z * dd * exp ((-dd) * ts) / (dd - (1 - Ks) * z * (1 - exp ((-dd) * ts)))) ts = (-dd) * uS + (1 - Ks) * uS ^ 2 := by
  subst euS
  have hder : HasDerivAt (fun ts ↦ z * dd * exp ((-dd) * ts) / (dd - (1 - Ks) * z * (1 - exp ((-dd) * ts)))) _ ts :=
    (((hasDerivAt_id' _).const_mul (-dd)).exp.const_mul (z * dd)).fun_div (((((hasDerivAt_id' _).const_mul (-dd)).exp.const_sub 1).const_mul ((1 - Ks) * z)).const_sub dd) hne
  rw [hder.deriv]
  field_simp
  ring

/-- If each cycle buries th chlorine atoms per site and adds GS = (2 − th)/4 metal atoms per site, the film has 4·th/(2 − th) chlorine atoms per metal atom. -/
theorem chlorine_atoms_per_metal_atom (th GS : ℝ) (hth : 0 < th) (hne : GS ≠ 0) (hne1 : 2 - th ≠ 0)
    (eGS : GS = (1 - th + 1) / 4) :
    th / GS = 4 * th / (2 - th) := by
  subst eGS
  grind

/-- If each cycle adds 1 − th oxygen atoms and GS = (2 − th)/4 metal atoms per site, the film has 2 − y/2 oxygen atoms per metal atom, where y = 4·th/(2 − th) is the number of chlorine atoms per metal atom. -/
theorem oxygen_atoms_per_metal_atom (th GS : ℝ) (hth : 0 < th) (hne : GS ≠ 0) (hne1 : 2 - th ≠ 0)
    (eGS : GS = (1 - th + 1) / 4) :
    (1 - th) / GS = 2 - 4 * th / (2 - th) / 2 := by
  subst eGS
  grind

/-- A film that gains GS = (2 − th)/4 metal atoms, 1 − th oxygen atoms and th chlorine atoms per site in each cycle has the chlorine atomic fraction 4·th/(6 − th). -/
theorem chlorine_atomic_fraction_of_film (th GS : ℝ) (hth : 0 < th) (hne : GS + (1 - th) + th ≠ 0) (hne1 : 6 - th ≠ 0)
    (eGS : GS = (1 - th + 1) / 4) :
    th / (GS + (1 - th) + th) = 4 * th / (6 - th) := by
  subst eGS
  grind

end ResidualChlorideFromReversibleHydrolysisIn
